import Mathlib

/-!
# Electron drift around an attractive charged trap

A fixed point trap of charge +q sits in a uniform, unbounded dielectric of absolute permittivity ε. Electrons of charge −q drift past it in a uniform applied field, with velocity −μ times the total electric field and constant mobility μ. Diffusion, inertia and the interaction between electrons are neglected.

Fd is the magnitude of the applied field inside the dielectric, and A = q/(4πε), so that the trap's field at distance r is A/r². The angle th is measured at the trap, from the direction in which electrons drift far away from it to the electron's position. r is the electron's distance from the trap, and r2 is the square of this distance on a path. The impact parameter b is the distance far upstream between the path and the axis through the trap along the drift direction. Velocities are divided by μ, with radial component Fd cos th − A/r² and angular component −Fd sin th.
-/

open Real

namespace ElectronDriftAroundAnAttractiveCharged

/-- The path r² = (b² − 2(A/Fd)(1 + cos th))/sin² th satisfies the differential equation for the electron's drift, ½ · d(r²)/d(th) · (−Fd sin th) = r² Fd cos th − A. -/
theorem path_satisfies_drift_equation (A Fd b th r2 : ℝ) (hA : 0 < A) (hFd : 0 < Fd) (hb : 0 < b) (hth : 0 < th)
    (hne : (sin th) ^ 2 ≠ 0) (er2 : r2 = (b ^ 2 - 2 * A / Fd * (1 + cos th)) / (sin th) ^ 2) :
    deriv (fun th ↦ (b ^ 2 - 2 * A / Fd * (1 + cos th)) / (sin th) ^ 2) th / 2 * ((-Fd) * sin th) = r2 * Fd * cos th - A := by
  subst er2
  have hder : HasDerivAt (fun th ↦ (b ^ 2 - 2 * A / Fd * (1 + cos th)) / (sin th) ^ 2) _ th :=
    ((((hasDerivAt_id' _).cos.const_add 1).const_mul (2 * A / Fd)).const_sub (b ^ 2)).fun_div ((hasDerivAt_id' _).sin.fun_pow 2) hne
  rw [hder.deriv]
  grind

/-- Away from the trap and off the axis, the divergence of the electrons' drift velocity, written in spherical coordinates, is zero. -/
theorem drift_velocity_divergence_eq_zero (A Fd r th : ℝ) (hA : 0 < A) (hFd : 0 < Fd) (hr : 0 < r) (hth : 0 < th)
    (hne : r * sin th ≠ 0) :
    deriv (fun r ↦ r ^ 2 * (Fd * cos th - A / r ^ 2)) r / r ^ 2 + deriv (fun th ↦ (-Fd) * (sin th) ^ 2) th / (r * sin th) = 0 := by
  have hder1 : HasDerivAt (fun r ↦ r ^ 2 * (Fd * cos th - A / r ^ 2)) _ r :=
    ((hasDerivAt_id' _).fun_pow 2).fun_mul (((hasDerivAt_const _ A).fun_div ((hasDerivAt_id' _).fun_pow 2) (by positivity)).const_sub (Fd * cos th))
  have hder2 : HasDerivAt (fun th ↦ (-Fd) * (sin th) ^ 2) _ th :=
    ((hasDerivAt_id' _).sin.fun_pow 2).const_mul (-Fd)
  rw [hder1.deriv, hder2.deriv]
  grind

end ElectronDriftAroundAnAttractiveCharged
